import Mathlib

/-!
# Film thickness from two-wavelength interference phases

A transparent film is read at normal incidence at two wavelengths, each giving an interference phase modulo 2π. The fringe periods a and b, with a < b, are the thickness changes that advance the first and the second phase by 2π; each is the vacuum wavelength divided by twice the refractive index. The length Sab = a·b/(b − a) is the thickness change that advances the phase difference by 2π.

The phase errors e1 and e2, in radians, are measured minus true phase. They are independent, with mean zero and equal standard deviation s. The phase difference, assigned to the correct interval of length Sab, gives a coarse thickness with error Sab·(e1 − e2)/(2π). Dividing this thickness by a fringe period and subtracting the measured phase over 2π gives an unrounded fringe order at that wavelength.
-/

open Real

namespace FilmThicknessFromTwoWavelengthInterference

/-- At the first wavelength, the unrounded fringe order deviates from the true order by Sab·e1/b − Sab·e2/a, in units of 1/(2π). -/
theorem first_fringe_order_deviation (a b e1 e2 Sab : ℝ) (ha : 0 < a) (hb : 0 < b) (hne : b - a ≠ 0)
    (eSab : Sab = a * b / (b - a)) :
    Sab * (e1 - e2) / a - e1 = Sab * e1 / b - Sab * e2 / a := by
  subst eSab
  field_simp
  ring

/-- At the second wavelength, the unrounded fringe order deviates from the true order by Sab·e1/b − Sab·e2/a, in units of 1/(2π). -/
theorem second_fringe_order_deviation (a b e1 e2 Sab : ℝ) (ha : 0 < a) (hb : 0 < b) (hne : b - a ≠ 0)
    (eSab : Sab = a * b / (b - a)) :
    Sab * (e1 - e2) / b - e2 = Sab * e1 / b - Sab * e2 / a := by
  subst eSab
  field_simp
  ring

/-- The variance of the unrounded fringe order, in units of (s/2π)², is (Sab/b)² + (1 + Sab/b)². In terms of the fringe periods alone it equals (a² + b²)/(b − a)². -/
theorem fringe_order_variance_from_periods (a b Sab : ℝ) (ha : 0 < a) (hb : 0 < b) (hne : b - a ≠ 0) (hne1 : (b - a) ^ 2 ≠ 0)
    (eSab : Sab = a * b / (b - a)) :
    (Sab / b) ^ 2 + (1 + Sab / b) ^ 2 = (a ^ 2 + b ^ 2) / (b - a) ^ 2 := by
  subst eSab
  field_simp
  ring

/-- If the thicknesses from the first and the second wavelength, with the correct fringe orders, are averaged with weights b²/(a² + b²) and a²/(a² + b²), the variance of the mean is a²·b²/(a² + b²) in units of (s/2π)². -/
theorem weighted_mean_thickness_variance (a b : ℝ) (ha : 0 < a) (hb : 0 < b) :
    (b ^ 2 / (a ^ 2 + b ^ 2)) ^ 2 * a ^ 2 + (a ^ 2 / (a ^ 2 + b ^ 2)) ^ 2 * b ^ 2 = a ^ 2 * b ^ 2 / (a ^ 2 + b ^ 2) := by
  field_simp
  ring

end FilmThicknessFromTwoWavelengthInterference
